import Mathlib

/-!
# Flow and capillary filling in a gap with viscous wall layers

Water flows steadily, without slip, through a gap of open width w. Each wall carries a layer of thickness a and viscosity μₛ; the core has viscosity M. Both liquids are Newtonian and incompressible. The mean speed is rr times its bulk-water value, with flow deficit 1 − rr = (1 − M/μₛ)·f(2a/w), where f(x) = 1 − (1 − x)³.

Two gaps of widths w₁ and w₂ carry identical layers. Here z = 2a/w₁ is the fraction of gap 1 occupied by layers, q = w₁/w₂, and rhoS is the deficit of gap 2 divided by that of gap 1.

For filling from empty, with inertia neglected and the same layers along the wetted length, ww is the open width, P the constant capillary pressure, t the time and Lf the wetted length.
-/

open Real

namespace FlowAndCapillaryFillingInA

/-- If the ratio of flow deficits is rhoS = f(q·z)/f(z), with z and q positive and f(z) ≠ 0, then the layer fraction z satisfies the quadratic equation (q³ − rhoS)·z² + 3(q − rhoS) = 3(q² − rhoS)·z. -/
theorem layer_fraction_satisfies_quadratic (z q rhoS : ℝ) (hz : 0 < z) (hq : 0 < q) (hne : 1 - (1 - z) ^ 3 ≠ 0)
    (erhoS : rhoS = (1 - (1 - q * z) ^ 3) / (1 - (1 - z) ^ 3)) :
    (q ^ 3 - rhoS) * z ^ 2 + 3 * (q - rhoS) = 3 * (q ^ 2 - rhoS) * z := by
  subst erhoS
  field_simp
  ring

/-- For positive time and parameters, the wetted length Lf = √(ww²·P·rr·t/(6M)) satisfies the Washburn filling equation dLf/dt = ww²·P·rr/(12·M·Lf). -/
theorem sqrt_time_length_satisfies_filling_equation (M t P rr ww Lf : ℝ) (hM : 0 < M) (ht : 0 < t) (hP : 0 < P) (hrr : 0 < rr) (hww : 0 < ww)
    (eLf : Lf = √(ww ^ 2 * P * rr * t / (6 * M))) :
    deriv (fun t ↦ √(ww ^ 2 * P * rr * t / (6 * M))) t = ww ^ 2 * P * rr / (12 * M * Lf) := by
  subst eLf
  have hder : HasDerivAt (fun t ↦ √(ww ^ 2 * P * rr * t / (6 * M))) _ t :=
    (((hasDerivAt_id' _).const_mul (ww ^ 2 * P * rr)).div_const (6 * M)).sqrt (by positivity)
  rw [hder.deriv]
  ring

end FlowAndCapillaryFillingInA
